import Mathlib

/-!
# Oxygen-pressure exponents of electrons and doubly charged vacancies in an oxide

An oxide is in equilibrium with oxygen gas at partial pressure p. It contains dilute oxygen vacancies of charge +2e and density v, nondegenerate conduction electrons of density n, and acceptors of charge −e and fixed density A > 0. Neutrality requires 2v = n + A, and mass action keeps v n² p^(1/2) constant at fixed temperature.

The symbol x is the ratio n/A. The two conditions together make x²(1 + x) proportional to p^(−1/2), so ln p equals −2 ln(x²(1 + x)) plus a constant. The electron exponent is d ln n/d ln p and the vacancy exponent is d ln v/d ln p, both at fixed temperature and fixed A.
-/

open Real

namespace OxygenPressureExponentsOfElectronsAnd

/-- With ln p equal to −2 ln(x²(1 + x)) up to a constant, the reciprocal of d ln p/d ln x is the electron exponent −(1 + x)/(2(2 + 3x)). The derivative d ln p/d ln x is assumed to be nonzero. -/
theorem electron_exponent_from_pressure_relation (x : ℝ) (hx : 0 < x) (hne : x * deriv (fun x ↦ (-2) * log (x ^ 2 * (1 + x))) x ≠ 0) :
    1 / (x * deriv (fun x ↦ (-2) * log (x ^ 2 * (1 + x))) x) = (-(1 + x)) / (2 * (2 + 3 * x)) := by
  have hder : HasDerivAt (fun x ↦ (-2) * log (x ^ 2 * (1 + x))) _ x :=
    ((((hasDerivAt_id' _).fun_pow 2).fun_mul ((hasDerivAt_id' _).const_add 1)).log (by positivity)).const_mul (-2)
  rw [hder.deriv]
  field_simp
  ring

/-- The electron exponent −(1 + x)/(2(2 + 3x)) lies below −1/6 by 1/(6(2 + 3x)). -/
theorem electron_exponent_as_deviation_from_neg_one_sixth (x : ℝ) (hx : 0 < x) :
    (-(1 + x)) / (2 * (2 + 3 * x)) = (-1) / 6 - 1 / (6 * (2 + 3 * x)) := by
  field_simp
  ring

/-- The vacancy exponent −x/(2(2 + 3x)) lies above −1/6 by 1/(3(2 + 3x)). -/
theorem vacancy_exponent_as_deviation_from_neg_one_sixth (x : ℝ) (hx : 0 < x) :
    (-x) / (2 * (2 + 3 * x)) = (-1) / 6 + 1 / (3 * (2 + 3 * x)) := by
  field_simp
  ring

end OxygenPressureExponentsOfElectronsAnd
